import Mathlib

/-!
# Steps in the tail correction to the surface tension of a planar interface

Cutting off the dispersion force omits a tail contribution to the surface tension of a planar liquid–vapour interface. Pairs beyond the cutoff are assumed uncorrelated, with potential u(r) = −4εσ⁶/r⁶, and the density profile has a tanh shape with step Δρ. The Lennard-Jones factor εσ⁶ and the factor (Δρ)² are set to 1.

In the theorems, r is the pair distance, q a wavenumber of the density profile, x the product qr, and a the cutoff radius. The potential's Fourier transform involves the spherical Bessel functions, written out as j₀(x) = sin x/x, j₁(x) = sin x/x² − cos x/x and j₂(x) = (3/x³ − 1/x) sin x − 3 cos x/x².

For a sharp interface the tail correction is γ₀ = 3π/(2a²). Truncating the potential without shifting it adds an impulsive term (π/2)a⁴u(a)K, where the angular factor K equals 1/4 for a sharp interface.
-/

open Real

namespace StepsInTheTailCorrectionTo

/-- For r > 0, the dispersion potential −4/r⁶ has the derivative 24/r⁷ with respect to the pair distance r. -/
theorem dispersion_potential_derivative (r : ℝ) (hr : 0 < r) :
    deriv (fun r ↦ (-4) / r ^ 6) r = 24 / r ^ 7 := by
  have hder : HasDerivAt (fun r ↦ (-4) / r ^ 6) _ r :=
    (hasDerivAt_const _ (-4)).fun_div ((hasDerivAt_id' _).fun_pow 6) (by positivity)
  rw [hder.deriv]
  field_simp
  ring

/-- For positive q and r, the derivative of r² j₁(qr) with respect to r is q r² j₀(qr). -/
theorem deriv_r_sq_mul_j1_eq_q_mul_r_sq_mul_j0 (q r : ℝ) (hq : 0 < q) (hr : 0 < r) :
    deriv (fun r ↦ r ^ 2 * (sin (q * r) / (q * r) ^ 2 - cos (q * r) / (q * r))) r = q * r ^ 2 * sin (q * r) / (q * r) := by
  have hder : HasDerivAt (fun r ↦ r ^ 2 * (sin (q * r) / (q * r) ^ 2 - cos (q * r) / (q * r))) _ r :=
    ((hasDerivAt_id' _).fun_pow 2).fun_mul ((((hasDerivAt_id' _).const_mul q).sin.fun_div (((hasDerivAt_id' _).const_mul q).fun_pow 2) (by positivity)).fun_sub (((hasDerivAt_id' _).const_mul q).cos.fun_div ((hasDerivAt_id' _).const_mul q) (by positivity)))
  rw [hder.deriv]
  field_simp
  ring

/-- For x > 0, the derivative of j₁(x)/x with respect to x is −j₂(x)/x. -/
theorem deriv_j1_div_x_eq_neg_j2_div_x (x : ℝ) (hx : 0 < x) :
    deriv (fun x ↦ (sin x / x ^ 2 - cos x / x) / x) x = (-((3 / x ^ 3 - 1 / x) * sin x - 3 * cos x / x ^ 2)) / x := by
  have hder : HasDerivAt (fun x ↦ (sin x / x ^ 2 - cos x / x) / x) _ x :=
    (((hasDerivAt_id' _).sin.fun_div ((hasDerivAt_id' _).fun_pow 2) (by positivity)).fun_sub ((hasDerivAt_id' _).cos.fun_div (hasDerivAt_id' _) (by positivity))).fun_div (hasDerivAt_id' _) (by positivity)
  rw [hder.deriv]
  field_simp
  ring

/-- For a cutoff radius a > 0, the impulsive term (π/2)a⁴u(a)K, with u(a) = −4/a⁶ and the sharp-interface value K = 1/4, equals −γ₀/3, where γ₀ = 3π/(2a²). -/
theorem sharp_interface_impulsive_term_eq_neg_third_of_tail_correction (a : ℝ) (ha : 0 < a) :
    π / 2 * a ^ 4 * ((-4) / a ^ 6) / 4 = (-(3 * π / (2 * a ^ 2))) / 3 := by
  field_simp

end StepsInTheTailCorrectionTo
